import Mathlib

/-!
# Surface charge and polarization cost for an electron outside a dielectric

In Hartree atomic units, an electron of charge −1 is held at x = d > 0 in vacuum. A linear, isotropic solid with dielectric constant er and no free charge fills x < 0. The lateral distance from the surface normal through the electron is p. With R∓ = √(p² + (x ∓ d)²), the electrostatic potentials are φ_out = −1/R₋ + B/R₊ in the vacuum and φ_in = −(1 − B)/R₋ in the solid. B is the image charge, whose value (er − 1)/(er + 1) is written out in the first theorem. The normal field is −∂φ/∂x, and by Gauss's law its jump at x = 0, divided by 4π, is the induced surface charge density. The variable et scales the whole polarization, with equilibrium at et = 1. The electron's interaction with this polarization is −et·B/(2d), and the polarization cost is quadratic in et.
-/

open Real

namespace SurfaceChargeAndPolarizationCostFor

/-- With image charge (er − 1)/(er + 1), ∂φ_out/∂x equals er times ∂φ_in/∂x at x = 0, for p > 0. That is, the normal displacement is continuous across the surface. -/
theorem normal_displacement_continuous_at_surface (p d er : ℝ) (hp : 0 < p) (hd : 0 < d) (her : 0 < er) (hne : √(p ^ 2 + (0 - d) ^ 2) ≠ 0)
    (hne1 : √(p ^ 2 + (0 + d) ^ 2) ≠ 0) :
    deriv (fun x ↦ (-1) / √(p ^ 2 + (x - d) ^ 2) + (er - 1) / (er + 1) / √(p ^ 2 + (x + d) ^ 2)) 0 = er * deriv (fun x ↦ (-(1 - (er - 1) / (er + 1))) / √(p ^ 2 + (x - d) ^ 2)) 0 := by
  have hder1 : HasDerivAt (fun x ↦ (-1) / √(p ^ 2 + (x - d) ^ 2) + (er - 1) / (er + 1) / √(p ^ 2 + (x + d) ^ 2)) _ 0 :=
    ((hasDerivAt_const _ (-1)).fun_div (((((hasDerivAt_id' _).sub_const d).fun_pow 2).const_add (p ^ 2)).sqrt (by positivity)) (by positivity)).fun_add ((hasDerivAt_const _ ((er - 1) / (er + 1))).fun_div (((((hasDerivAt_id' _).add_const d).fun_pow 2).const_add (p ^ 2)).sqrt (by positivity)) (by positivity))
  have hder2 : HasDerivAt (fun x ↦ (-(1 - (er - 1) / (er + 1))) / √(p ^ 2 + (x - d) ^ 2)) _ 0 :=
    (hasDerivAt_const _ (-(1 - (er - 1) / (er + 1)))).fun_div (((((hasDerivAt_id' _).sub_const d).fun_pow 2).const_add (p ^ 2)).sqrt (by positivity)) (by positivity)
  rw [hder1.deriv, hder2.deriv]
  field_simp
  ring

/-- For p > 0, the jump of the normal field at the surface, ∂(φ_in − φ_out)/∂x at x = 0, divided by 4π gives the surface charge density B·d/(2π(p² + d²)^(3/2)). -/
theorem induced_surface_charge_from_field_jump (p d B : ℝ) (hp : 0 < p) (hd : 0 < d) (hB : 0 < B) (hne : √(p ^ 2 + (0 - d) ^ 2) ≠ 0)
    (hne1 : √(p ^ 2 + (0 + d) ^ 2) ≠ 0) :
    deriv (fun x ↦ (-(1 - B)) / √(p ^ 2 + (x - d) ^ 2) + 1 / √(p ^ 2 + (x - d) ^ 2) - B / √(p ^ 2 + (x + d) ^ 2)) 0 / (4 * π) = B * d / (2 * π * (√(p ^ 2 + d ^ 2)) ^ 3) := by
  have hder : HasDerivAt (fun x ↦ (-(1 - B)) / √(p ^ 2 + (x - d) ^ 2) + 1 / √(p ^ 2 + (x - d) ^ 2) - B / √(p ^ 2 + (x + d) ^ 2)) _ 0 :=
    (((hasDerivAt_const _ (-(1 - B))).fun_div (((((hasDerivAt_id' _).sub_const d).fun_pow 2).const_add (p ^ 2)).sqrt (by positivity)) (by positivity)).fun_add ((hasDerivAt_const _ 1).fun_div (((((hasDerivAt_id' _).sub_const d).fun_pow 2).const_add (p ^ 2)).sqrt (by positivity)) (by positivity))).fun_sub ((hasDerivAt_const _ B).fun_div (((((hasDerivAt_id' _).add_const d).fun_pow 2).const_add (p ^ 2)).sqrt (by positivity)) (by positivity))
  rw [hder.deriv]
  ring

/-- The polarization cost B/(4d)·et² has derivative B/(2d) with respect to et at et = 1. -/
theorem polarization_cost_slope_at_equilibrium (d B : ℝ) (hd : 0 < d) (hB : 0 < B) :
    deriv (fun et ↦ B / (4 * d) * et ^ 2) 1 = B / (2 * d) := by
  have hder : HasDerivAt (fun et ↦ B / (4 * d) * et ^ 2) _ 1 :=
    ((hasDerivAt_id' _).fun_pow 2).const_mul (B / (4 * d))
  rw [hder.deriv]
  ring

end SurfaceChargeAndPolarizationCostFor
